import Mathlib

/-!
# Copper concentration cell with added acid

Two copper electrodes stand in CuX₂ solutions with acid HX, at different copper molalities and zero current. Temperature and pressure are uniform, dissociation is complete, activity coefficients are 1 and ion fluxes are uncoupled.

u, w, g are the diffusion coefficients of Cu²⁺, X⁻, H⁺; mm, aa the molalities of copper and acid; sg the sum of charge²·diffusion coefficient·molality over the ions; tXs, tHs the transference numbers of X⁻, H⁺; t0s that of X⁻ without acid. gA, gB are the derivatives of the chemical potentials of CuX₂, HX, divided by RT, with respect to ln mm at fixed aa.

With U the electrode potential on the concentrated side minus the other, the slope (F/RT)·dU/d(ln mm) is Ss for equal aa on both sides and Sps for equal aa/mm. ks and kk are (w+g)/(4u+2w); w1, w2 are the copper molalities in a finite cell.
-/

open Real

namespace CopperConcentrationCellWithAddedAcid

/-- With the same acid molality on both sides, the dimensionless slope of the cell voltage is 1/2 plus 2(w − u)·mm/sg. -/
theorem slope_at_equal_acid_molality (u w g mm aa gA gB sg tHs tXs Ss : ℝ) (hu : 0 < u) (hw : 0 < w) (hg : 0 < g)
    (hmm : 0 < mm) (haa : 0 < aa)
    (egA : gA = mm * deriv (fun mm ↦ log mm + 2 * log (2 * mm + aa)) mm)
    (egB : gB = mm * deriv (fun mm ↦ log aa + log (2 * mm + aa)) mm)
    (esg : sg = 4 * u * mm + w * (2 * mm + aa) + g * aa) (etHs : tHs = g * aa / sg)
    (etXs : tXs = w * (2 * mm + aa) / sg) (eSs : Ss = (tXs + tHs) * gA / 2 - tHs * gB) :
    Ss = 1 / 2 + 2 * (w - u) * mm / sg := by
  subst eSs etXs etHs esg egB egA
  have hder1 : HasDerivAt (fun mm ↦ log mm + 2 * log (2 * mm + aa)) _ mm :=
    ((hasDerivAt_id' _).log (by positivity)).fun_add (((((hasDerivAt_id' _).const_mul 2).add_const aa).log (by positivity)).const_mul 2)
  have hder2 : HasDerivAt (fun mm ↦ log aa + log (2 * mm + aa)) _ mm :=
    ((((hasDerivAt_id' _).const_mul 2).add_const aa).log (by positivity)).const_add (log aa)
  rw [hder1.deriv, hder2.deriv]
  field_simp
  ring

/-- With the same acid molality on both sides, the slope differs from 1/2 by the acid-free difference 3·t0s/2 − 1/2 divided by 1 + ks·aa/mm. -/
theorem slope_at_equal_acid_molality_from_acid_free_slope (u w g mm aa gA gB sg tHs tXs Ss ks t0s : ℝ) (hu : 0 < u) (hw : 0 < w) (hg : 0 < g)
    (hmm : 0 < mm) (haa : 0 < aa)
    (egA : gA = mm * deriv (fun mm ↦ log mm + 2 * log (2 * mm + aa)) mm)
    (egB : gB = mm * deriv (fun mm ↦ log aa + log (2 * mm + aa)) mm)
    (esg : sg = 4 * u * mm + w * (2 * mm + aa) + g * aa) (etHs : tHs = g * aa / sg)
    (etXs : tXs = w * (2 * mm + aa) / sg) (eSs : Ss = (tXs + tHs) * gA / 2 - tHs * gB)
    (eks : ks = (w + g) / (4 * u + 2 * w)) (et0s : t0s = w / (2 * u + w)) :
    Ss = 1 / 2 + (3 * t0s / 2 - 1 / 2) / (1 + ks * aa / mm) := by
  subst et0s eks eSs etXs etHs esg egB egA
  have hder1 : HasDerivAt (fun mm ↦ log mm + 2 * log (2 * mm + aa)) _ mm :=
    ((hasDerivAt_id' _).log (by positivity)).fun_add (((((hasDerivAt_id' _).const_mul 2).add_const aa).log (by positivity)).const_mul 2)
  have hder2 : HasDerivAt (fun mm ↦ log aa + log (2 * mm + aa)) _ mm :=
    ((((hasDerivAt_id' _).const_mul 2).add_const aa).log (by positivity)).const_add (log aa)
  rw [hder1.deriv, hder2.deriv]
  field_simp
  ring

/-- With the same ratio of acid to copper on both sides, the slope is 3/2 of the transference number of X⁻ minus 1/2 of that of H⁺. -/
theorem slope_at_equal_acid_to_copper_ratio (u w g mm aa sg tHs tXs Sps : ℝ) (hu : 0 < u) (hw : 0 < w) (hg : 0 < g) (hmm : 0 < mm)
    (haa : 0 < aa) (esg : sg = 4 * u * mm + w * (2 * mm + aa) + g * aa)
    (etHs : tHs = g * aa / sg) (etXs : tXs = w * (2 * mm + aa) / sg)
    (eSps : Sps = (tXs + tHs) * 3 / 2 - tHs * 2) :
    Sps = 3 * tXs / 2 - tHs / 2 := by
  subst eSps etXs etHs esg
  ring

/-- At the same copper and acid molalities, the slope for an equal acid-to-copper ratio minus the slope for equal acid molality is (w − g)·aa/sg. -/
theorem slope_difference_between_equal_ratio_and_equal_acid (u w g mm aa sg tHs tXs Sps gA gB Ss : ℝ) (hu : 0 < u) (hw : 0 < w) (hg : 0 < g)
    (hmm : 0 < mm) (haa : 0 < aa) (esg : sg = 4 * u * mm + w * (2 * mm + aa) + g * aa)
    (etHs : tHs = g * aa / sg) (etXs : tXs = w * (2 * mm + aa) / sg)
    (eSps : Sps = (tXs + tHs) * 3 / 2 - tHs * 2)
    (egA : gA = mm * deriv (fun mm ↦ log mm + 2 * log (2 * mm + aa)) mm)
    (egB : gB = mm * deriv (fun mm ↦ log aa + log (2 * mm + aa)) mm)
    (eSs : Ss = (tXs + tHs) * gA / 2 - tHs * gB) :
    Sps - Ss = (w - g) * aa / sg := by
  subst eSs egB egA eSps etXs etHs esg
  have hder1 : HasDerivAt (fun mm ↦ log mm + 2 * log (2 * mm + aa)) _ mm :=
    ((hasDerivAt_id' _).log (by positivity)).fun_add (((((hasDerivAt_id' _).const_mul 2).add_const aa).log (by positivity)).const_mul 2)
  have hder2 : HasDerivAt (fun mm ↦ log aa + log (2 * mm + aa)) _ mm :=
    ((((hasDerivAt_id' _).const_mul 2).add_const aa).log (by positivity)).const_add (log aa)
  rw [hder1.deriv, hder2.deriv]
  field_simp
  ring

/-- The logarithm of (w2 + kk·aa)/(w1 + kk·aa), which occurs in the voltage of a finite cell with equal acid molality on both sides, has the derivative −kk·(1/w1 − 1/w2) with respect to aa at aa = 0. -/
theorem deriv_log_term_of_finite_cell_at_zero_acid (w1 w2 kk : ℝ) (hw1 : 0 < w1) (hw2 : 0 < w2) (hkk : 0 < kk) (hne : w1 + kk * 0 ≠ 0) :
    deriv (fun aa ↦ log ((w2 + kk * aa) / (w1 + kk * aa))) 0 = (-kk) * (1 / w1 - 1 / w2) := by
  have hder : HasDerivAt (fun aa ↦ log ((w2 + kk * aa) / (w1 + kk * aa))) _ 0 :=
    ((((hasDerivAt_id' _).const_mul kk).const_add w2).fun_div (((hasDerivAt_id' _).const_mul kk).const_add w1) (by positivity)).log (by positivity)
  rw [hder.deriv]
  field_simp
  ring

end CopperConcentrationCellWithAddedAcid
